import Mathlib

/-!
# Electron barrier at a metal–dielectric contact with interface states

A metal meets a dielectric through a thin charge-free gap of thickness ds and permittivity es. At the dielectric side of the gap lies a sheet of interface states with constant density Ds per area and energy, filled in equilibrium with the metal. The surface dipoles do not change on contact, and the electric displacement just beyond the sheet is zero.

qs is the elementary charge, PM the work function of the metal and ch the electron affinity of the dielectric. PC is the depth of the charge-neutrality level of the interface states below the local vacuum level of the dielectric. The electron barrier ph, from the metal Fermi level up to the conduction-band edge at the interface, is taken as ph = SS · (PM − PC) + PC − ch, with the pinning factor SS = 1/(1 + qs² · Ds · ds/es). PM, PC, ch and ph are energies.
-/

open Real

namespace ElectronBarrierAtAMetalDielectric

/-- The electron barrier is a weighted sum of its value without interface states, PM − ch, and its fully pinned value, PC − ch. The weights are SS and 1 − SS. -/
theorem barrier_eq_weighted_sum_of_unpinned_and_pinned_barriers (qs Ds ds es PM PC ch SS ph : ℝ) (hqs : 0 < qs) (hDs : 0 < Ds) (hds : 0 < ds)
    (hes : 0 < es) (hPM : 0 < PM) (hPC : 0 < PC) (hch : 0 < ch)
    (eSS : SS = 1 / (1 + qs ^ 2 * Ds * ds / es)) (eph : ph = SS * (PM - PC) + PC - ch) :
    ph = SS * (PM - ch) + (1 - SS) * (PC - ch) := by
  subst eph eSS
  ring

/-- The derivative of the electron barrier with respect to the work function of the metal, with all other parameters fixed, equals the pinning factor SS. -/
theorem deriv_barrier_wrt_work_function_eq_pinning_factor (qs Ds ds es PM PC ch SS : ℝ) (hqs : 0 < qs) (hDs : 0 < Ds) (hds : 0 < ds) (hes : 0 < es)
    (hPM : 0 < PM) (hPC : 0 < PC) (hch : 0 < ch) (eSS : SS = 1 / (1 + qs ^ 2 * Ds * ds / es)) :
    deriv (fun PM ↦ 1 / (1 + qs ^ 2 * Ds * ds / es) * (PM - PC) + PC - ch) PM = SS := by
  subst eSS
  have hder : HasDerivAt (fun PM ↦ 1 / (1 + qs ^ 2 * Ds * ds / es) * (PM - PC) + PC - ch) _ PM :=
    ((((hasDerivAt_id' _).sub_const PC).const_mul (1 / (1 + qs ^ 2 * Ds * ds / es))).add_const PC).sub_const ch
  rw [hder.deriv]
  ring

end ElectronBarrierAtAMetalDielectric
